import Mathlib

/-!
# Solute–vacancy drag in a dilute fcc alloy: the ratio L_AB/L_BB

A dilute fcc alloy of host A and substitutional solute B is described by one solute and one vacancy. Fluxes obey J_i = Σ_j L_ij X_j, with forces X_j, and G = L_AB/L_BB.

Each rate belongs to one specific vacancy jump: z0 is a host jump away from the solute, z1 a jump between two neighbour sites of the solute, z3 a jump that leaves the neighbour shell, and z4 the reverse of z3. The ratios are rr = z1/z3 and y = z4/z0.

The number ff describes vacancy return. Let u be the expected later displacement of the solute along x when the vacancy sits on a neighbour site at x = 1 relative to the solute (unit: half the cubic lattice parameter). Over the end points of the seven z3 jumps from that site, the same expected displacement sums to 7(1 − ff)u.
-/

open Real

namespace SoluteVacancyDragInADilute

/-- The expression for G in terms of the four jump rates and ff equals −2 plus a fraction in which the rates appear only through z1/z3 and z0/z4. -/
theorem transport_ratio_eq_neg_two_add_fraction (ff z1 z3 z4 z0 : ℝ) (hff : 0 < ff) (hz1 : 0 < z1) (hz3 : 0 < z3) (hz4 : 0 < z4)
    (hz0 : 0 < z0) :
    (6 * z3 - 4 * z1 + 14 * z3 * (1 - ff) * (z0 / z4 - 1)) / (2 * z1 + 7 * ff * z3) = (-2) + (28 * ff - 8 + 14 * (1 - ff) * z0 / z4) / (2 * z1 / z3 + 7 * ff) := by
  field_simp
  ring

/-- The derivative of G with respect to rr = z1/z3, at fixed y and ff, is −2(28 ff − 8 + 14(1 − ff)/y) / (2 rr + 7 ff)². -/
theorem deriv_transport_ratio_wrt_rate_ratio (y rr ff : ℝ) (hy : 0 < y) (hrr : 0 < rr) (hff : 0 < ff) :
    deriv (fun rr ↦ (-2) + (28 * ff - 8 + 14 * (1 - ff) / y) / (2 * rr + 7 * ff)) rr = (-2) * (28 * ff - 8 + 14 * (1 - ff) / y) / (2 * rr + 7 * ff) ^ 2 := by
  have hder : HasDerivAt (fun rr ↦ (-2) + (28 * ff - 8 + 14 * (1 - ff) / y) / (2 * rr + 7 * ff)) _ rr :=
    ((hasDerivAt_const _ (28 * ff - 8 + 14 * (1 - ff) / y)).fun_div (((hasDerivAt_id' _).const_mul 2).add_const (7 * ff)) (by positivity)).const_add (-2)
  rw [hder.deriv]
  ring

end SoluteVacancyDragInADilute
